import Mathlib

/-!
# Inverted gap at L: band dispersion about L and about a point on the valley axis

Two twofold degenerate levels of opposite parity at the L point of a crystal are coupled linearly in the wave vector k, measured from L. Far bands add terms quadratic in k, equal and opposite for the two levels. The gap is inverted: level 1 lies below level 2 by G at L. With energies E counted from midgap, the model gives

E² = (−G/2 + Bt·u + Bl·v)² + Pt²·u + Pl²·v.

Here u = k_x² + k_y² and v = k_z², with z along the valley axis. Pt and Pl are the transverse and longitudinal coupling strengths, and Bt and Bl the coefficients of the quadratic terms in level 1. The critical gaps are gt = Pt²/Bt and gl = Pl²/Bl. The value v0 = (G − gl)/(2Bl) of v is positive when G > gl.
-/

open Real

namespace InvertedGapAtLBandDispersion

/-- On the valley axis (u = 0), the derivative of the squared energy with respect to v = k_z² is zero at v0. -/
theorem deriv_sq_energy_on_valley_axis_eq_zero (Pl Bl G gl v0 : ℝ) (hPl : 0 < Pl) (hBl : 0 < Bl) (hG : 0 < G) (egl : gl = Pl ^ 2 / Bl)
    (ev0 : v0 = (G - gl) / (2 * Bl)) :
    deriv (fun v ↦ ((-G) / 2 + Bl * v) ^ 2 + Pl ^ 2 * v) v0 = 0 := by
  subst ev0 egl
  have hder : HasDerivAt (fun v ↦ ((-G) / 2 + Bl * v) ^ 2 + Pl ^ 2 * v) _ ((G - Pl ^ 2 / Bl) / (2 * Bl)) :=
    ((((hasDerivAt_id' _).const_mul Bl).const_add ((-G) / 2)).fun_pow 2).fun_add ((hasDerivAt_id' _).const_mul (Pl ^ 2))
  rw [hder.deriv]
  grind

/-- The squared energy equals gl·(2G − gl)/4 plus the square of Bt·u + Bl·(v − v0) plus the transverse term Bt·(gt − gl)·u. -/
theorem sq_energy_eq_expansion_about_axis_point (Pt Pl Bt Bl G u v gl gt v0 : ℝ) (hPt : 0 < Pt) (hPl : 0 < Pl) (hBt : 0 < Bt)
    (hBl : 0 < Bl) (hG : 0 < G) (hu : 0 < u) (hv : 0 < v) (egl : gl = Pl ^ 2 / Bl)
    (egt : gt = Pt ^ 2 / Bt) (ev0 : v0 = (G - gl) / (2 * Bl)) :
    ((-G) / 2 + Bt * u + Bl * v) ^ 2 + Pt ^ 2 * u + Pl ^ 2 * v = gl * (2 * G - gl) / 4 + (Bt * u + Bl * (v - v0)) ^ 2 + Bt * (gt - gl) * u := by
  subst ev0 egt egl
  field_simp
  ring

end InvertedGapAtLBandDispersion
